import Mathlib

/-!
# Image-force correction to the anode-hole-injection 1/E law of oxide breakdown

An oxide in a constant, uniform field E is assumed to break down at fixed hole fluence, with hole yield ∝ exp(−H/E). Electrons (charge −q, mass m) tunnel through a triangular barrier of height Φ with WKB exponent B/E, giving the lifetime t₀ ∝ exp(G/E)/E², where G = B+H. The image potential −q²/(16πεx) (permittivity ε, distance x from the cathode) multiplies the WKB exponent by v and changes the lifetime to t_BD.

These first-order expansions in f = q³E/(4πεΦ²) are taken as given:
v ≈ 1 − 3f(L+1)/16,
ln(t_BD/t₀) ≈ −κ(L+1) + f(L−3)/8,
where L = ln(64/f) and κ = q²√(2m/Φ)/(16πεħ).
The field acceleration is −d ln(lifetime)/dE.

In the theorems, s is E, g is f, and the field-independent constants are Gs = G, ks = κ and cs = f/E = q³/(4πεΦ²). All are positive.
-/

open Real

namespace ImageForceCorrectionToTheAnode

/-- For the triangular-barrier lifetime t₀ ∝ exp(G/E)/E², the field acceleration −d ln t₀/dE equals G/E² + 2/E. -/
theorem triangular_barrier_field_acceleration (s Gs : ℝ) (hs : 0 < s) (hGs : 0 < Gs) :
    -deriv (fun s ↦ log (exp (Gs / s) / s ^ 2)) s = Gs / s ^ 2 + 2 / s := by
  have hder : HasDerivAt (fun s ↦ log (exp (Gs / s) / s ^ 2)) _ s :=
    (((hasDerivAt_const _ Gs).fun_div (hasDerivAt_id' _) (by positivity)).exp.fun_div ((hasDerivAt_id' _).fun_pow 2) (by positivity)).log (by positivity)
  rw [hder.deriv]
  field_simp
  ring

/-- The first-order expression 1 − 3f(L+1)/16 for the image-force factor v has derivative −3L/16 with respect to f, where L = ln(64/f). -/
theorem deriv_first_order_barrier_factor (g : ℝ) (hg : 0 < g) :
    deriv (fun g ↦ 1 - 3 * g * (log (64 / g) + 1) / 16) g = (-3) * log (64 / g) / 16 := by
  have hder : HasDerivAt (fun g ↦ 1 - 3 * g * (log (64 / g) + 1) / 16) _ g :=
    ((((hasDerivAt_id' _).const_mul 3).fun_mul ((((hasDerivAt_const _ 64).fun_div (hasDerivAt_id' _) (by positivity)).log (by positivity)).add_const 1)).div_const 16).const_sub 1
  rw [hder.deriv]
  field_simp
  ring

/-- With f proportional to E, minus the field derivative of the first-order expression −κ(L+1) + f(L−3)/8 for ln(t_BD/t₀), that is, the shift in field acceleration, equals −[κ + f(L−4)/8]/E. -/
theorem first_order_image_force_shift_of_field_acceleration (s ks cs : ℝ) (hs : 0 < s) (hks : 0 < ks) (hcs : 0 < cs) :
    -deriv (fun s ↦ (-ks) * (log (64 / (cs * s)) + 1) + cs * s * (log (64 / (cs * s)) - 3) / 8) s = (-(ks + cs * s * (log (64 / (cs * s)) - 4) / 8)) / s := by
  have hder : HasDerivAt (fun s ↦ (-ks) * (log (64 / (cs * s)) + 1) + cs * s * (log (64 / (cs * s)) - 3) / 8) _ s :=
    (((((hasDerivAt_const _ 64).fun_div ((hasDerivAt_id' _).const_mul cs) (by positivity)).log (by positivity)).add_const 1).const_mul (-ks)).fun_add ((((hasDerivAt_id' _).const_mul cs).fun_mul ((((hasDerivAt_const _ 64).fun_div ((hasDerivAt_id' _).const_mul cs) (by positivity)).log (by positivity)).sub_const 3)).div_const 8)
  rw [hder.deriv]
  field_simp
  ring

/-- For the first term −κ(L+1) of ln(t_BD/t₀), E times its derivative with respect to E equals κ. Its slope against ln E is thus that of a lifetime factor proportional to E^κ. -/
theorem leading_lifetime_correction_log_slope_eq_kappa (s ks cs : ℝ) (hs : 0 < s) (hks : 0 < ks) (hcs : 0 < cs) :
    s * deriv (fun s ↦ (-ks) * (log (64 / (cs * s)) + 1)) s = ks := by
  have hder : HasDerivAt (fun s ↦ (-ks) * (log (64 / (cs * s)) + 1)) _ s :=
    ((((hasDerivAt_const _ 64).fun_div ((hasDerivAt_id' _).const_mul cs) (by positivity)).log (by positivity)).add_const 1).const_mul (-ks)
  rw [hder.deriv]
  field_simp
  ring

end ImageForceCorrectionToTheAnode
